import Mathlib

/-!
# Fluorine atoms from NO and F₂: densities as functions of NO exposure

In a gas at fixed temperature and total density [M], F atoms are made by NO + F₂ → FNO + F, with rate constant k, and lost by F + NO + M → FNO + M, with rate constant k₂. Both reactions run forward only, nothing else makes or removes F, and there is no F at the start. The effective two-body rate constant of the loss is q = k₂[M]. The variable s is the NO exposure, the integral of the NO density over time.

Two cases occur. With F₂ held fixed at density A, the F density is Ffix. In a closed gas with initial densities A of F₂ and B of NO, the densities at exposure s are F2s for F₂ and Fs for F, with q ≠ k.
-/

open Real

namespace FluorineAtomsFromNoAndF

/-- With F₂ held fixed, the F density Ffix = (k·A/q)(1 − exp(−q·s)) satisfies the rate equation dFfix/ds = k·A − q·Ffix. -/
theorem f_density_rate_equation_at_fixed_f2 (s k q A Ffix : ℝ) (hs : 0 < s) (hk : 0 < k) (hq : 0 < q) (hA : 0 < A)
    (eFfix : Ffix = k * A / q * (1 - exp ((-q) * s))) :
    deriv (fun s ↦ k * A / q * (1 - exp ((-q) * s))) s = k * A - q * Ffix := by
  subst eFfix
  have hder : HasDerivAt (fun s ↦ k * A / q * (1 - exp ((-q) * s))) _ s :=
    (((hasDerivAt_id' _).const_mul (-q)).exp.const_sub 1).const_mul (k * A / q)
  rw [hder.deriv]
  field_simp
  ring

/-- With F₂ held fixed, the NO consumption per unit exposure by the two reactions together, k·A + q·Ffix, equals k·A·(2 − exp(−q·s)). -/
theorem no_consumption_per_exposure_at_fixed_f2 (s k q A Ffix : ℝ) (hs : 0 < s) (hk : 0 < k) (hq : 0 < q) (hA : 0 < A)
    (eFfix : Ffix = k * A / q * (1 - exp ((-q) * s))) :
    k * A + q * Ffix = k * A * (2 - exp ((-q) * s)) := by
  subst eFfix
  field_simp
  ring

/-- In the closed gas, where F₂ decays as F2s = A·exp(−k·s), the F density Fs = k·A/(q − k)·(exp(−k·s) − exp(−q·s)) satisfies the rate equation dFs/ds = k·F2s − q·Fs. -/
theorem f_density_rate_equation_in_closed_gas (s k q A F2s Fs : ℝ) (hs : 0 < s) (hk : 0 < k) (hq : 0 < q) (hA : 0 < A)
    (hne : q - k ≠ 0) (eF2s : F2s = A * exp ((-k) * s))
    (eFs : Fs = k * A / (q - k) * (exp ((-k) * s) - exp ((-q) * s))) :
    deriv (fun s ↦ k * A / (q - k) * (exp ((-k) * s) - exp ((-q) * s))) s = k * F2s - q * Fs := by
  subst eFs eF2s
  have hder : HasDerivAt (fun s ↦ k * A / (q - k) * (exp ((-k) * s) - exp ((-q) * s))) _ s :=
    (((hasDerivAt_id' _).const_mul (-k)).exp.fun_sub ((hasDerivAt_id' _).const_mul (-q)).exp).const_mul (k * A / (q - k))
  rw [hder.deriv]
  field_simp
  ring

/-- In the closed gas, the NO density given by the budget B − 2(A − F2s) + Fs decreases with exposure s at the rate k·F2s + q·Fs, the sum of the contributions of the two reactions. -/
theorem no_budget_rate_equation_in_closed_gas (s k q A B F2s Fs : ℝ) (hs : 0 < s) (hk : 0 < k) (hq : 0 < q) (hA : 0 < A) (hB : 0 < B)
    (hne : q - k ≠ 0) (eF2s : F2s = A * exp ((-k) * s))
    (eFs : Fs = k * A / (q - k) * (exp ((-k) * s) - exp ((-q) * s))) :
    -deriv (fun s ↦ B - 2 * (A - A * exp ((-k) * s)) + k * A / (q - k) * (exp ((-k) * s) - exp ((-q) * s))) s = k * F2s + q * Fs := by
  subst eFs eF2s
  have hder : HasDerivAt (fun s ↦ B - 2 * (A - A * exp ((-k) * s)) + k * A / (q - k) * (exp ((-k) * s) - exp ((-q) * s))) _ s :=
    ((((((hasDerivAt_id' _).const_mul (-k)).exp.const_mul A).const_sub A).const_mul 2).const_sub B).fun_add ((((hasDerivAt_id' _).const_mul (-k)).exp.fun_sub ((hasDerivAt_id' _).const_mul (-q)).exp).const_mul (k * A / (q - k)))
  rw [hder.deriv]
  field_simp
  ring

end FluorineAtomsFromNoAndF
